import Mathlib

/-!
# Steam threshold against fluorination of an alumina catalyst

Over intact alumina, CF₄ + 2 H₂O → CO₂ + 4 HF. The HF can attack the solid: Al₂O₃ + 6 HF = 2 AlF₃ + 3 H₂O, with equilibrium constant K and k = K^(1/3). Gases are ideal, solids pure, temperature and total pressure P uniform; the inlet holds no HF. Pressures are divided by 1 bar.

Inlet partial pressures are y (CF₄) and w (steam). At converted CF₄ fraction X, D is the total amount of gas relative to the inlet, and pC, pW, pO, pF, pI are the partial pressures of CF₄, steam, CO₂, HF and unreactive gases. Alumina is stable where pW > k·pF²; g is the inlet steam pressure at which equality holds.

For temperature t, ln K = b − a/t, where a = ΔH°/R and b = ΔS°/R are constant and belong to the fluorination.
-/

open Real

namespace SteamThresholdAgainstFluorinationOfAn

/-- At conversion X, the partial pressures of CF₄, steam, CO₂, HF and the unreactive gases add up to the total pressure P. -/
theorem partial_pressures_sum_to_total (y w X P D pC pF pI pO pW : ℝ) (hy : 0 < y) (hw : 0 < w) (hX : 0 < X) (hP : 0 < P)
    (eD : D = 1 + 2 * X * y / P) (epC : pC = (y - X * y) / D) (epF : pF = 4 * X * y / D)
    (epI : pI = (P - y - w) / D) (epO : pO = X * y / D) (epW : pW = (w - 2 * X * y) / D) :
    pC + pW + pO + pF + pI = P := by
  subst epW epO epI epF epC eD
  field_simp
  ring

/-- At complete conversion, the steam threshold that neglects the change in the number of gas molecules, 2y + 16ky², minus the threshold that counts it is 32ky³/(P + 2y). -/
theorem threshold_difference_from_mole_change (y P k : ℝ) (hy : 0 < y) (hP : 0 < P) (hk : 0 < k) :
    2 * y + 16 * k * y ^ 2 - (2 * 1 * y + 16 * k * 1 ^ 2 * y ^ 2 / (1 + 2 * 1 * y / P)) = 32 * k * y ^ 3 / (P + 2 * y) := by
  field_simp
  ring

/-- At fixed y, the derivative of the steam threshold 2y + 16ky² with respect to the temperature t is 16ky²a/(3t²), where k = exp((b − a/t)/3). -/
theorem deriv_simple_threshold_wrt_temperature (y t a b : ℝ) (hy : 0 < y) (ht : 0 < t) :
    deriv (fun t ↦ 2 * y + 16 * y ^ 2 * exp ((b - a / t) / 3)) t = 16 * y ^ 2 * exp ((b - a / t) / 3) * a / (3 * t ^ 2) := by
  have hder : HasDerivAt (fun t ↦ 2 * y + 16 * y ^ 2 * exp ((b - a / t) / 3)) _ t :=
    (((((hasDerivAt_const _ a).fun_div (hasDerivAt_id' _) (by positivity)).const_sub b).div_const 3).exp.const_mul (16 * y ^ 2)).const_add (2 * y)
  rw [hder.deriv]
  ring

end SteamThresholdAgainstFluorinationOfAn
